import Mathlib

/-!
# Growth of a hydrogen platelet filled with a covolume gas

A hydrogen platelet is modelled as a penny-shaped crack of radius a, holding H₂ at pressure p and temperature T, in an infinite, isotropic, linearly elastic solid without remote stress. Em is the solid's plane-strain modulus. Sneddon's solution gives the crack volume V = 16pa³/(3Em). The crack stays at its Griffith threshold and grows as atomic hydrogen diffuses steadily to it, as to a perfectly absorbing disc; all absorbed atoms become gas. For an ideal gas the radius grows at constant speed v₀. A covolume gas obeys p(V−NB) = NkT, with N molecules each excluding a volume B, and Boltzmann's constant k. For this gas the growth speed divided by v₀ is fcov = (1+x)²/(1+5x/4), where x = Bp/(kT). The first correction to the ideal-gas ratio 1 is 3x/4. The expressions for V and fcov are taken as given.
-/

open Real

namespace GrowthOfAHydrogenPlateletFilled

/-- For positive a, p and Em, and the crack volume V = 16pa³/(3Em), the two expressions 3·Em·V²/(32a³) and pV/2 for the stored elastic energy are equal. -/
theorem elastic_energy_eq_half_pressure_times_volume (a p Em : ℝ) (ha : 0 < a) (hp : 0 < p) (hEm : 0 < Em) :
    3 * Em * (16 * p * a ^ 3 / (3 * Em)) ^ 2 / (32 * a ^ 3) = p * (16 * p * a ^ 3 / (3 * Em)) / 2 := by
  field_simp
  ring

/-- For x > 0, the speed ratio of the covolume gas is the sum of the ideal-gas value 1, the first correction 3x/4 and the remainder x²/(16 + 20x). -/
theorem covolume_speed_ratio_eq_one_add_first_correction_add_remainder (x fcov : ℝ) (hx : 0 < x) (efcov : fcov = (1 + x) ^ 2 / (1 + 5 * x / 4)) :
    fcov = 1 + 3 * x / 4 + x ^ 2 / (16 + 20 * x) := by
  subst efcov
  field_simp
  ring

/-- For x > 0, the remainder of the covolume speed ratio beyond 1 + 3x/4, divided by the first correction 3x/4, equals x/(12 + 15x). -/
theorem covolume_remainder_relative_to_first_correction (x fcov : ℝ) (hx : 0 < x) (efcov : fcov = (1 + x) ^ 2 / (1 + 5 * x / 4)) :
    (fcov - 1 - 3 * x / 4) / (3 * x / 4) = x / (12 + 15 * x) := by
  subst efcov
  field_simp
  ring

/-- For x > 0, the ratio x/(12 + 15x) of the remainder to the first correction falls short of 1/15 by exactly 4/(15(4 + 5x)). -/
theorem gap_between_one_fifteenth_and_relative_remainder (x : ℝ) (hx : 0 < x) :
    1 / 15 - x / (12 + 15 * x) = 4 / (15 * (4 + 5 * x)) := by
  field_simp
  ring

end GrowthOfAHydrogenPlateletFilled
